import Mathlib

/-!
# Model of dense molecular hydrogen: bond-stretch derivative and virial term of the pair potential

In a model of the vibrational line shift in dense hydrogen, each molecule has zz neighbours, all at centre-to-centre distance rr. With the neighbour not vibrating, the assumed pair energy is

u = ww·[(1 + ss·q)·yy² − 2·exp(tt·q)·yy], with yy = (rm/rr)⁶.

Here q = (r − rₑ)/rₑ is the relative stretch of the molecule's bond from its free equilibrium length rₑ. The dimensionless parameters ss and tt set how repulsion and attraction grow with stretching. At q = 0, u is a Lennard-Jones potential of depth ww with its minimum at distance rm. The derivative du/dq at q = 0 enters the line shift. The pressure P follows from the virial equation P/ρ = k_B·T − zz·rr·(du/drr)/6 at q = 0, with number density ρ and temperature T. The quantities yy, ss, tt, ww, zz, rr and rm are positive reals.
-/

open Real

namespace ModelOfDenseMolecularHydrogenBond

/-- At fixed distance between the molecules, the derivative of the pair energy in units of the well depth, u/ww, with respect to the relative bond stretch q is ss·yy² − 2·tt·yy at q = 0. -/
theorem reduced_pair_energy_stretch_derivative (yy ss tt : ℝ) (hyy : 0 < yy) (hss : 0 < ss) (htt : 0 < tt) :
    deriv (fun q ↦ (1 + ss * q) * yy ^ 2 - 2 * exp (tt * q) * yy) 0 = ss * yy ^ 2 - 2 * tt * yy := by
  have hder : HasDerivAt (fun q ↦ (1 + ss * q) * yy ^ 2 - 2 * exp (tt * q) * yy) _ 0 :=
    ((((hasDerivAt_id' _).const_mul ss).const_add 1).mul_const (yy ^ 2)).fun_sub ((((hasDerivAt_id' _).const_mul tt).exp.const_mul 2).mul_const yy)
  rw [hder.deriv]
  norm_num

/-- For zz Lennard-Jones neighbours at distance rr, the virial term −zz·rr·(du/drr)/6 equals 2·zz·ww·yy·(yy − 1), where yy stands for (rm/rr)⁶. -/
theorem lennard_jones_shell_virial_term (ww zz rr rm : ℝ) (hww : 0 < ww) (hzz : 0 < zz) (hrr : 0 < rr) (hrm : 0 < rm) :
    (-zz) * rr * deriv (fun rr ↦ ww * ((rm / rr) ^ 12 - 2 * (rm / rr) ^ 6)) rr / 6 = 2 * zz * ww * (rm / rr) ^ 6 * ((rm / rr) ^ 6 - 1) := by
  have hder : HasDerivAt (fun rr ↦ ww * ((rm / rr) ^ 12 - 2 * (rm / rr) ^ 6)) _ rr :=
    ((((hasDerivAt_const _ rm).fun_div (hasDerivAt_id' _) (by positivity)).fun_pow 12).fun_sub ((((hasDerivAt_const _ rm).fun_div (hasDerivAt_id' _) (by positivity)).fun_pow 6).const_mul 2)).const_mul ww
  rw [hder.deriv]
  grind

end ModelOfDenseMolecularHydrogenBond
